import Mathlib

/-!
# Bulk and surface conduction under a coplanar line: effective conductivity and error propagation

A coplanar line, a strip between two gaps and two grounds, lies on oxide-covered silicon with a conducting surface sheet. Fields are quasi-static, the oxide is an RF short, and sheet and bulk exchange no current in the gaps.

Here b is the bulk conductivity, gg the sheet conductance, and kp = K(√(1 − k²))/K(k), where K is the complete elliptic integral of the first kind and k is the strip width divided by the distance between the ground edges. Two lines sharing kp have gap widths x1, x2 and effective conductivities y1, y2, those of uniform substrates giving the same shunt conductance per unit length. That conductance is taken as 2b/kp plus gg/xᵢ per gap.

Solving yᵢ = b + kp·gg/xᵢ gives b and gg. If y1, y2 have independent errors with relative standard error r, a result f has first-order variance r²Σ(yᵢ ∂f/∂yᵢ)².
-/

open Real

namespace BulkAndSurfaceConductionUnderA

/-- The shunt conductance per unit length of the bulk and the two gaps, 2b/kp + 2gg/x1, divided by the geometric factor 2/kp of a uniform substrate, gives the effective conductivity b + kp·gg/x1. -/
theorem effective_conductivity_eq_bulk_plus_sheet_term (x1 kp b gg : ℝ) (hx1 : 0 < x1) (hkp : 0 < kp) (hb : 0 < b) (hgg : 0 < gg) :
    (2 * b / kp + 2 * gg / x1) / (2 / kp) = b + kp * gg / x1 := by
  field_simp

/-- For the bulk conductivity f = (x2·y2 − x1·y1)/(x2 − x1) inferred from two lines with different gaps, the sum Σ(yᵢ ∂f/∂yᵢ)², which is its first-order variance divided by r², equals ((x1·y1)² + (x2·y2)²)/(x2 − x1)². -/
theorem bulk_conductivity_sum_sq_sensitivities (x1 x2 y1 y2 : ℝ) (hx1 : 0 < x1) (hx2 : 0 < x2) (hy1 : 0 < y1) (hy2 : 0 < y2)
    (hne : x2 - x1 ≠ 0) (hne1 : (x2 - x1) ^ 2 ≠ 0) :
    (y1 * deriv (fun y1 ↦ (x2 * y2 - x1 * y1) / (x2 - x1)) y1) ^ 2 + (y2 * deriv (fun y2 ↦ (x2 * y2 - x1 * y1) / (x2 - x1)) y2) ^ 2 = ((x1 * y1) ^ 2 + (x2 * y2) ^ 2) / (x2 - x1) ^ 2 := by
  have hder1 : HasDerivAt (fun y1 ↦ (x2 * y2 - x1 * y1) / (x2 - x1)) _ y1 :=
    (((hasDerivAt_id' _).const_mul x1).const_sub (x2 * y2)).div_const (x2 - x1)
  have hder2 : HasDerivAt (fun y2 ↦ (x2 * y2 - x1 * y1) / (x2 - x1)) _ y2 :=
    (((hasDerivAt_id' _).const_mul x2).sub_const (x1 * y1)).div_const (x2 - x1)
  rw [hder1.deriv, hder2.deriv]
  field_simp

/-- For the sheet conductance f = x1·x2·(y1 − y2)/(kp·(x2 − x1)) inferred from two lines with different gaps, the sum Σ(yᵢ ∂f/∂yᵢ)², which is its first-order variance divided by r², equals (x1·x2)²(y1² + y2²)/(kp·(x2 − x1))². -/
theorem sheet_conductance_sum_sq_sensitivities (x1 x2 y1 y2 kp : ℝ) (hx1 : 0 < x1) (hx2 : 0 < x2) (hy1 : 0 < y1) (hy2 : 0 < y2)
    (hkp : 0 < kp) (hne : kp * (x2 - x1) ≠ 0) (hne1 : (kp * (x2 - x1)) ^ 2 ≠ 0) :
    (y1 * deriv (fun y1 ↦ x1 * x2 * (y1 - y2) / (kp * (x2 - x1))) y1) ^ 2 + (y2 * deriv (fun y2 ↦ x1 * x2 * (y1 - y2) / (kp * (x2 - x1))) y2) ^ 2 = (x1 * x2) ^ 2 * (y1 ^ 2 + y2 ^ 2) / (kp * (x2 - x1)) ^ 2 := by
  have hder1 : HasDerivAt (fun y1 ↦ x1 * x2 * (y1 - y2) / (kp * (x2 - x1))) _ y1 :=
    (((hasDerivAt_id' _).sub_const y2).const_mul (x1 * x2)).div_const (kp * (x2 - x1))
  have hder2 : HasDerivAt (fun y2 ↦ x1 * x2 * (y1 - y2) / (kp * (x2 - x1))) _ y2 :=
    (((hasDerivAt_id' _).const_sub y1).const_mul (x1 * x2)).div_const (kp * (x2 - x1))
  rw [hder1.deriv, hder2.deriv]
  field_simp

end BulkAndSurfaceConductionUnderA
